import Mathlib

/-!
# Effective gate overdrive of an nMOS transistor in the BSIM model

An nMOS transistor has a uniformly doped p-type body. At depth z in its depletion layer the potential is ps·(1 − z/W)², where ps is the surface potential and W the layer width; the surface field is 2·ps/W. The thermal voltage is v = k_BT/q.

BSIM smooths the gate overdrive x = V_gs − V_th into the effective overdrive 2nv·ln(1 + eᵘ)/(1 + a·e⁻ᵘ), with u = x/(2nv) and a = 2n·(C_ox/C_dep)·exp(V_off/(nv)). Here C_ox and C_dep are the oxide and depletion capacitances per area, n = 1 + C_dep/C_ox is the slope factor, and V_off is an offset voltage. The logarithm ln(1 + eᵘ) is written as u + ln(1 + e⁻ᵘ). The variable y stands for eᵘ.
-/

open Real

namespace EffectiveGateOverdriveOfAnNmos

/-- At the depth equal to the thermal voltage divided by the surface field, the quadratic term of the depletion-layer potential is v²/(4·ps). -/
theorem quadratic_potential_term_at_thermal_depth (v W ps : ℝ) (hv : 0 < v) (hW : 0 < W) (hps : 0 < ps) :
    ps * (v / (2 * ps / W)) ^ 2 / W ^ 2 = v ^ 2 / (4 * ps) := by
  field_simp
  ring

/-- The effective gate overdrive minus the gate overdrive, both in units of 2nv, equals (ln(1 + e⁻ᵘ) − a·u·e⁻ᵘ)/(1 + a·e⁻ᵘ). -/
theorem effective_overdrive_sub_overdrive_eq (a u : ℝ) (ha : 0 < a) :
    (u + log (1 + exp (-u))) / (1 + a * exp (-u)) - u = (log (1 + exp (-u)) - a * u * exp (-u)) / (1 + a * exp (-u)) := by
  field_simp
  ring

/-- For positive y, the derivative of ln(1 + y) − y/(1 + y) with respect to y is y/(1 + y)². -/
theorem deriv_log_one_add_sub_div_one_add (y : ℝ) (hy : 0 < y) :
    deriv (fun y ↦ log (1 + y) - y / (1 + y)) y = y / (1 + y) ^ 2 := by
  have hder : HasDerivAt (fun y ↦ log (1 + y) - y / (1 + y)) _ y :=
    (((hasDerivAt_id' _).const_add 1).log (by positivity)).fun_sub ((hasDerivAt_id' _).fun_div ((hasDerivAt_id' _).const_add 1) (by positivity))
  rw [hder.deriv]
  field_simp
  ring

end EffectiveGateOverdriveOfAnNmos
